import Mathlib

/-!
# Channel lag, gate loss and output power of a long-channel MOSFET

A saturated long-channel MOSFET (gradual-channel approximation, constant mobility mus, gate length Ls) is driven slowly. Vs is the instantaneous gate overdrive, Vd its time derivative (here positive), Cs the oxide capacitance per area times the gate area, and z the distance from the drain divided by Ls.

The squared local overdrive is Vs²·z + wr, with wr the lag remainder to first order in Vd. The gate charge lags its steady value 2·Cs·Vs/3 by 4·Cs·Ls²·Vd/(45·mus·Vs). This lag times Vd, integrated over a cycle, is the work done on the gate. The leading-order gate current is IG = 2·Cs·Vd/3, and the transconductance is gm = mus·Cs·Vs/Ls².

At the drain, gl is the output conductance, vd the signal voltage, and i0 the channel's signal current, so the signal current into the drain is i0 + gl·vd.
-/

open Real

namespace ChannelLagGateLossAndOutput

/-- For the remainder wr = 8·Ls²·Vd·(z^(5/2) − z)/(15·mus), the first-order correction wr/(2·Vs·√z) to the local overdrive equals 4·Ls²·Vd·(z² − √z)/(15·mus·Vs). -/
theorem first_order_lag_of_local_overdrive (z Ls mus Vs Vd wr : ℝ) (hz : 0 < z) (hLs : 0 < Ls) (hmus : 0 < mus) (hVs : 0 < Vs)
    (hVd : 0 < Vd) (ewr : wr = 8 * Ls ^ 2 * Vd * ((√z) ^ 5 - z) / (15 * mus)) :
    wr / (2 * Vs * √z) = 4 * Ls ^ 2 * Vd * (z ^ 2 - √z) / (15 * mus * Vs) := by
  subst ewr
  grind

/-- The integrand of the work done on the gate, 4·Cs·Ls²·Vd²/(45·mus·Vs), equals IG²/(5·gm), the power that the leading-order gate current would dissipate in a resistance 1/(5·gm). -/
theorem gate_work_integrand_eq_loss_in_channel_resistance (Ls mus Vs Vd Cs : ℝ) (hLs : 0 < Ls) (hmus : 0 < mus) (hVs : 0 < Vs) (hVd : 0 < Vd)
    (hCs : 0 < Cs) :
    4 * Cs * Ls ^ 2 * Vd ^ 2 / (45 * mus * Vs) = (2 * Cs * Vd / 3) ^ 2 / (5 * mus * Cs * Vs / Ls ^ 2) := by
  field_simp
  ring

/-- For a positive output conductance gl, the instantaneous power −vd·(i0 + gl·vd) delivered to the load equals i0²/(4·gl) minus gl times the square of vd + i0/(2·gl). -/
theorem load_power_completed_square (gl vd i0 : ℝ) (hgl : 0 < gl) :
    (-vd) * (i0 + gl * vd) = i0 ^ 2 / (4 * gl) - gl * (vd + i0 / (2 * gl)) ^ 2 := by
  field_simp
  ring

end ChannelLagGateLossAndOutput
